import Mathlib

/-!
# Interfacial tension and nucleation work of a crystal in its melt

A crystal meets its melt of the same composition at temperature T. In the negentropic model, the volume per atom is uniform and the enthalpy per atom jumps from hS (crystal) to hL (liquid) at the last crystal plane. The entropies per atom are sS in the crystal, sL in the bulk liquid, and s1 and s2 in two liquid layers holding n1 and n2 atoms. nS atoms lie on the crystal side and nL on the liquid side, layers included.

The tension is taken as proportional to T times the molar fusion entropy sm + cp·log(T/tm). Here sm is its value at the reference temperature tm, and cp is the constant molar heat capacity of the liquid minus that of the crystal.

For a spherical crystal, gam is the interfacial tension, independent of radius, and gv is the Gibbs energy per volume of the liquid minus that of the crystal.
-/

open Real

namespace InterfacialTensionAndNucleationWorkOf

/-- The total Gibbs energy minus the bulk values of crystal and liquid equals T times the entropy that the two liquid layers lack relative to the bulk liquid. -/
theorem interfacial_gibbs_excess_eq_temperature_mul_entropy_deficit (T hL hS sL sS s1 s2 n1 n2 nS nL : ℝ) (hT : 0 < T) (hhL : 0 < hL) (hhS : 0 < hS)
    (hsL : 0 < sL) (hsS : 0 < sS) (hs1 : 0 < s1) (hs2 : 0 < s2) (hn1 : 0 < n1) (hn2 : 0 < n2)
    (hnS : 0 < nS) (hnL : 0 < nL) :
    nS * (hS - T * sS) + n1 * (hL - T * s1) + n2 * (hL - T * s2) + (nL - n1 - n2) * (hL - T * sL) - nS * (hS - T * sS) - nL * (hL - T * sL) = T * (n1 * (sL - s1) + n2 * (sL - s2)) := by
  ring

/-- The derivative of temperature times fusion entropy with respect to temperature is the fusion entropy plus the heat capacity difference between liquid and crystal. -/
theorem deriv_temperature_mul_fusion_entropy (T sm cp tm : ℝ) (hT : 0 < T) (hsm : 0 < sm) (hcp : 0 < cp) (htm : 0 < tm) :
    deriv (fun T ↦ T * (sm + cp * log (T / tm))) T = sm + cp * log (T / tm) + cp := by
  have hder : HasDerivAt (fun T ↦ T * (sm + cp * log (T / tm))) _ T :=
    (hasDerivAt_id' _).fun_mul (((((hasDerivAt_id' _).div_const tm).log (by positivity)).const_mul cp).const_add sm)
  rw [hder.deriv]
  field_simp

/-- At the radius 2·gam/gv, the work of forming a spherical crystal in the melt is 16π·gam³/(3·gv²). -/
theorem nucleation_work_at_radius_two_gam_div_gv (gam gv : ℝ) (hgam : 0 < gam) (hgv : 0 < gv) :
    4 * π * (2 * gam / gv) ^ 2 * gam - 4 * π * (2 * gam / gv) ^ 3 * gv / 3 = 16 * π * gam ^ 3 / (3 * gv ^ 2) := by
  field_simp
  ring

end InterfacialTensionAndNucleationWorkOf
